import Mathlib

/-!
# Langmuir adsorption: coverage response and occupation variance

CO gas is in contact with a surface whose adsorption sites are independent, alike and hold at most one molecule each. Their coverage follows a Langmuir isotherm. P is the gas pressure divided by a constant reference pressure p₀, t is the thermal energy k_B·T, and e1 is the heat released per adsorbed molecule, counted as positive and in the same energy unit as t. k1 = exp(e1/t) is the Langmuir constant multiplied by p₀, and c1 = k1·P/(1 + k1·P) is the coverage, the fraction of sites that are occupied. Where a single site is considered, v is the probability that it is occupied. Its occupation number is 1 with probability v and 0 with probability 1 − v.
-/

open Real

namespace LangmuirAdsorptionCoverageResponseAndOccupation

/-- For a Langmuir isotherm at fixed temperature, the pressure times the derivative of the coverage with respect to pressure equals the occupied fraction of sites times the empty fraction. -/
theorem pressure_mul_deriv_coverage_eq (P t e1 k1 c1 : ℝ) (hP : 0 < P) (ht : 0 < t) (he1 : 0 < e1) (ek1 : k1 = exp (e1 / t))
    (ec1 : c1 = k1 * P / (1 + k1 * P)) :
    P * deriv (fun P ↦ exp (e1 / t) * P / (1 + exp (e1 / t) * P)) P = c1 * (1 - c1) := by
  subst ec1 ek1
  have hder : HasDerivAt (fun P ↦ exp (e1 / t) * P / (1 + exp (e1 / t) * P)) _ P :=
    ((hasDerivAt_id' _).const_mul (exp (e1 / t))).fun_div (((hasDerivAt_id' _).const_mul (exp (e1 / t))).const_add 1) (by positivity)
  rw [hder.deriv]
  field_simp

/-- The mean squared deviation of a site's occupation number from its mean v is v(1 − v). -/
theorem site_occupation_variance_eq (v : ℝ) (hv : 0 < v) :
    v * (1 - v) ^ 2 + (1 - v) * v ^ 2 = v * (1 - v) := by
  ring

/-- The occupation variance v(1 − v) equals 1/4 minus the square of the difference between v and half filling. -/
theorem occupation_variance_eq_quarter_sub_sq (v : ℝ) (hv : 0 < v) :
    v * (1 - v) = 1 / 4 - (v - 1 / 2) ^ 2 := by
  ring

end LangmuirAdsorptionCoverageResponseAndOccupation
